import Mathlib

/-!
# Darling–Dennison resonance in a dihydride group: second-order and variational energies

Two equivalent Morse bonds, as in SiH₂, have anharmonicity −χ < 0 and a harmonic coupling λ < 0 that conserves the total number of quanta n. The Hamiltonian is H = Eₙ + λX − χZ²/2, where Eₙ depends only on n, Z is the difference of the bond occupations, and X = v1 − v3. Here v1 and v3 are the symmetric and antisymmetric normal-mode occupations, and et = |λ|/χ.

For large et, the Darling–Dennison coupling, which trades two quanta between these modes, shifts a level at second order by (χ²/16λ)[v1(v1−1)(v3+1)(v3+2) − (v1+1)(v1+2)v3(v3−1)].

A trial state with all n quanta in one mode, with bond amplitudes cos(u/2) and sin(u/2), has mean energy Eₙ + W, where W/χ = −n²/2 + n(n−1)sin²u/2 − et·n·sin u. The offset p is sin u − et/(n−1).

These expressions are taken as given; all variables are treated as real.
-/

open Real

namespace DarlingDennisonResonanceInADihydride

/-- For positive occupations v1 and v3, the bracket in the second-order Darling–Dennison shift equals 2(v1 − v3)(2·v1·v3 + v1 + v3 − 1). -/
theorem second_order_darling_dennison_bracket_factorises (v1 v3 : ℝ) (hv1 : 0 < v1) (hv3 : 0 < v3) :
    v1 * (v1 - 1) * (v3 + 1) * (v3 + 2) - (v1 + 1) * (v1 + 2) * v3 * (v3 - 1) = 2 * (v1 - v3) * (2 * v1 * v3 + v1 + v3 - 1) := by
  ring

/-- For positive n and et with n ≠ 1, writing sin u = et/(n−1) + p turns the trial energy W/χ into −n²/2 − n·et²/(2(n−1)) plus the quadratic term n(n−1)p²/2. -/
theorem trial_energy_completed_square (n p et : ℝ) (hn : 0 < n) (het : 0 < et) (hne : n - 1 ≠ 0) (hne1 : 2 * (n - 1) ≠ 0) :
    (-n ^ 2) / 2 + n * (n - 1) / 2 * (et / (n - 1) + p) ^ 2 - et * n * (et / (n - 1) + p) = (-n ^ 2) / 2 - n * et ^ 2 / (2 * (n - 1)) + n * (n - 1) * p ^ 2 / 2 := by
  field_simp
  ring

/-- For positive n and et, the trial energy W/χ at sin u = 1, where all quanta are in the symmetric normal mode, equals −et·n − n/2. -/
theorem trial_energy_of_symmetric_normal_mode_state (n et : ℝ) (hn : 0 < n) (het : 0 < et) :
    (-n ^ 2) / 2 + n * (n - 1) / 2 * 1 ^ 2 - et * n * 1 = (-et) * n - n / 2 := by
  ring

end DarlingDennisonResonanceInADihydride
